import Mathlib

/-!
# Apparent activation energy of the threading dislocation density in graded SiGe growth

A SiGe layer grows at rate R with Ge grading G per thickness. Its threading dislocations all glide at speed v, relieving misfit. At fixed driving strain, the steady-state threading density is proportional to G·R/v, with a temperature-independent factor.

Tx is the temperature, kx Boltzmann's constant, and bet = 1/(kx·Tx). The assumed laws are R = R0x·exp(−Ex·bet) and v = v0x·exp(−Ux·bet), with growth and glide activation energies Ex and Ux and constant prefactors R0x and v0x (v0x includes the stress factor). The density is thus proportional to G·exp((Ux − Ex)·bet). The grading per time is qx = G·R.

Alternatively, growth proceeds by gas transport in series with a first-order surface reaction. With θ the ratio of precursor pressure at the surface to that in the gas stream, transport supplies material at rate Rtx·(1 − θ) and the reaction consumes it at rate rx·θ. All quantities are positive.
-/

open Real

namespace ApparentActivationEnergyOfTheThreading

/-- The temperature derivative of ln(R/v), the logarithm of growth rate over glide speed, is −(Ux − Ex)/(kx·Tx²). At fixed grading per thickness and fixed driving strain, the steady-state density is proportional to this ratio R/v. -/
theorem deriv_temperature_log_growth_rate_over_glide_speed (R0x v0x Ux Ex Tx kx : ℝ) (hR0x : 0 < R0x) (hv0x : 0 < v0x) (hUx : 0 < Ux) (hEx : 0 < Ex)
    (hTx : 0 < Tx) (hkx : 0 < kx) :
    deriv (fun Tx ↦ log (R0x * exp ((-Ex) / (kx * Tx)) / (v0x * exp ((-Ux) / (kx * Tx))))) Tx = (-(Ux - Ex)) / (kx * Tx ^ 2) := by
  have hder : HasDerivAt (fun Tx ↦ log (R0x * exp ((-Ex) / (kx * Tx)) / (v0x * exp ((-Ux) / (kx * Tx))))) _ Tx :=
    ((((hasDerivAt_const _ (-Ex)).fun_div ((hasDerivAt_id' _).const_mul kx) (by positivity)).exp.const_mul R0x).fun_div (((hasDerivAt_const _ (-Ux)).fun_div ((hasDerivAt_id' _).const_mul kx) (by positivity)).exp.const_mul v0x) (by positivity)).log (by positivity)
  rw [hder.deriv]
  field_simp
  ring

/-- With the grading per time qx held fixed, so that G = qx/R, the logarithm of the density factor G·exp((Ux − Ex)·bet) has derivative Ux, the glide activation energy, with respect to bet. -/
theorem apparent_activation_energy_eq_glide_energy_at_fixed_grading_per_time (R0x Ux Ex bet qx : ℝ) (hR0x : 0 < R0x) (hUx : 0 < Ux) (hEx : 0 < Ex) (hbet : 0 < bet)
    (hqx : 0 < qx) :
    deriv (fun bet ↦ log (qx / (R0x * exp ((-Ex) * bet)) * exp ((Ux - Ex) * bet))) bet = Ux := by
  have hder : HasDerivAt (fun bet ↦ log (qx / (R0x * exp ((-Ex) * bet)) * exp ((Ux - Ex) * bet))) _ bet :=
    (((hasDerivAt_const _ qx).fun_div (((hasDerivAt_id' _).const_mul (-Ex)).exp.const_mul R0x) (by positivity)).fun_mul ((hasDerivAt_id' _).const_mul (Ux - Ex)).exp).log (by positivity)
  rw [hder.deriv]
  field_simp
  ring

/-- At the pressure ratio θ = Rtx/(rx + Rtx), the transport rate Rtx·(1 − θ) equals rx·Rtx/(rx + Rtx), which is the surface reaction rate rx·θ. -/
theorem transport_rate_eq_reaction_rate_at_steady_pressure_ratio (Rtx rx : ℝ) (hRtx : 0 < Rtx) (hrx : 0 < rx) :
    Rtx * (1 - Rtx / (rx + Rtx)) = rx * Rtx / (rx + Rtx) := by
  field_simp
  ring

end ApparentActivationEnergyOfTheThreading
